import Mathlib

/-!
# Water balance and resistivity of an ionomer membrane

A flat ionomer membrane conducts protons from anode to cathode in a steady, one-dimensional state. Protons drag water along in proportion to the local water content (water molecules per sulfonate group), and water diffuses by Fick's law with constant diffusivity. The conductivity is linear in the water content. The depth from the anode is zs.

In the first theorem, ks is the number of water molecules dragged per proton divided by the water content, js the current density, fs the Faraday constant, cs the concentration of sulfonate groups, ds the diffusivity of water and bs the net number of water molecules crossing per proton. The water content profs is bs/ks + As·exp(zs/ells), with amplitude As and length ells = fs·cs·ds/(ks·js).

In the second theorem, the conductivity is ks + As·exp(zs/bs), with constant part ks, amplitude As of the exponential part and length bs.
-/

open Real

namespace WaterBalanceAndResistivityOfAn

/-- For the exponential water profile with positive amplitude and positive net transport, the drag flux plus the diffusive flux equals the net water flux, bs·js/fs. -/
theorem exponential_profile_satisfies_water_balance (zs ks js fs cs ds bs As ells profs : ℝ) (hzs : 0 < zs) (hks : 0 < ks) (hjs : 0 < js)
    (hfs : 0 < fs) (hcs : 0 < cs) (hds : 0 < ds) (hbs : 0 < bs) (hAs : 0 < As)
    (eells : ells = fs * cs * ds / (ks * js))
    (eprofs : profs = bs / ks + As * exp (zs / ells)) :
    ks * profs * js / fs - cs * ds * deriv (fun zs ↦ bs / ks + As * exp (zs / (fs * cs * ds / (ks * js)))) zs = bs * js / fs := by
  subst eprofs eells
  have hder : HasDerivAt (fun zs ↦ bs / ks + As * exp (zs / (fs * cs * ds / (ks * js)))) _ zs :=
    (((hasDerivAt_id' _).div_const (fs * cs * ds / (ks * js))).exp.const_mul As).const_add (bs / ks)
  rw [hder.deriv]
  field_simp
  ring

/-- For a conductivity with positive constant part and positive exponential part, the derivative of (zs − bs·ln(conductivity))/ks with respect to depth is the reciprocal of the conductivity. -/
theorem antiderivative_of_reciprocal_conductivity (zs ks bs As : ℝ) (hzs : 0 < zs) (hks : 0 < ks) (hbs : 0 < bs) (hAs : 0 < As) :
    deriv (fun zs ↦ (zs - bs * log (ks + As * exp (zs / bs))) / ks) zs = 1 / (ks + As * exp (zs / bs)) := by
  have hder : HasDerivAt (fun zs ↦ (zs - bs * log (ks + As * exp (zs / bs))) / ks) _ zs :=
    ((hasDerivAt_id' _).fun_sub ((((((hasDerivAt_id' _).div_const bs).exp.const_mul As).const_add ks).log (by positivity)).const_mul bs)).div_const ks
  rw [hder.deriv]
  field_simp
  ring

end WaterBalanceAndResistivityOfAn
